import Mathlib

/-!
# Level spacings in the trough of a linear E⊗e Jahn–Teller model

In the linear E⊗e Jahn–Teller model of Na₃, the triangle's distortion circulates (pseudorotation) around a trough of depth E_JT. Ws is the vibrational quantum ħω; es is ε = ħω/(4E_JT), assumed small. Both are positive. The theorems take as given the lower-sheet levels through order ε², measured from the trough's bottom:

Ws·[v + 1/2 + es·j² + 6·es²·j²·(v + 1/2)].

Here v = 0, 1, … is the radial quantum number and j = ±1/2, ±3/2, … the pseudorotational one, half-integer because the electronic states change sign after a full turn. The kinetic energy contains (∂_φ + f)², where φ is the pseudorotation angle and f the derivative coupling matrix between the two electronic states. Dropping its f² term replaces j² by j² − 1/4 in the levels. The theorems evaluate these formulas algebraically at particular v and j.
-/

open Real

namespace LevelSpacingsInTheTroughOf

/-- In the level formula, the level v = 1, j = 1/2 lies D = ħω(1 + 3ε²/2) above the ground level v = 0, j = 1/2. -/
theorem first_radial_interval (Ws es : ℝ) (hWs : 0 < Ws) (hes : 0 < es) :
    Ws * (1 + 1 / 2 + es * (1 / 4) + 6 * es ^ 2 * (1 / 4) * (1 + 1 / 2)) - Ws * (0 + 1 / 2 + es * (1 / 4) + 6 * es ^ 2 * (1 / 4) * (0 + 1 / 2)) = Ws * (1 + 3 * es ^ 2 / 2) := by
  ring

/-- In the level formula, the level v = 0, j = 3/2 lies Δ₁ = 2ħω(ε + 3ε²) above the ground level. -/
theorem first_pseudorotational_interval (Ws es : ℝ) (hWs : 0 < Ws) (hes : 0 < es) :
    Ws * (0 + 1 / 2 + es * (9 / 4) + 6 * es ^ 2 * (9 / 4) * (0 + 1 / 2)) - Ws * (0 + 1 / 2 + es * (1 / 4) + 6 * es ^ 2 * (1 / 4) * (0 + 1 / 2)) = 2 * Ws * (es + 3 * es ^ 2) := by
  ring

/-- In the level formula, the level v = 0, j = 5/2 lies Δ₂ = 6ħω(ε + 3ε²) above the ground level, which is three times Δ₁. -/
theorem second_pseudorotational_interval (Ws es : ℝ) (hWs : 0 < Ws) (hes : 0 < es) :
    Ws * (0 + 1 / 2 + es * (25 / 4) + 6 * es ^ 2 * (25 / 4) * (0 + 1 / 2)) - Ws * (0 + 1 / 2 + es * (1 / 4) + 6 * es ^ 2 * (1 / 4) * (0 + 1 / 2)) = 6 * Ws * (es + 3 * es ^ 2) := by
  ring

/-- With j² replaced by j² − 1/4, which is 0 for j = 1/2, the interval from v = 0 to v = 1 at j = 1/2 equals ħω. -/
theorem first_radial_interval_without_f_squared (Ws es : ℝ) (hWs : 0 < Ws) (hes : 0 < es) :
    Ws * (1 + 1 / 2 + es * 0 + 6 * es ^ 2 * 0 * (1 + 1 / 2)) - Ws * (0 + 1 / 2 + es * 0 + 6 * es ^ 2 * 0 * (0 + 1 / 2)) = Ws := by
  ring

/-- With j² replaced by j² − 1/4, which is 0 for j = 1/2 and 2 for j = 3/2, the interval between these two levels at v = 0 is still 2ħω(ε + 3ε²). -/
theorem first_pseudorotational_interval_unchanged_without_f_squared (Ws es : ℝ) (hWs : 0 < Ws) (hes : 0 < es) :
    Ws * (0 + 1 / 2 + es * 2 + 6 * es ^ 2 * 2 * (0 + 1 / 2)) - Ws * (0 + 1 / 2 + es * 0 + 6 * es ^ 2 * 0 * (0 + 1 / 2)) = 2 * Ws * (es + 3 * es ^ 2) := by
  ring

/-- In the level formula with the f² term kept, the ground level v = 0, j = 1/2, measured from the trough's bottom, exceeds the radial zero-point energy ħω/2 by ħω·ε(1 + 3ε)/4. -/
theorem ground_level_above_radial_zero_point_energy (Ws es : ℝ) (hWs : 0 < Ws) (hes : 0 < es) :
    Ws * (0 + 1 / 2 + es * (1 / 4) + 6 * es ^ 2 * (1 / 4) * (0 + 1 / 2)) - Ws / 2 = Ws * es * (1 + 3 * es) / 4 := by
  ring

end LevelSpacingsInTheTroughOf
